import Mathlib

/-!
# Easy-plane stochastic magnet: anisotropy energy and the exponent of the in-plane correlation

A classical single-domain disc of volume V is in equilibrium at temperature T, without applied field. Mm is its saturation magnetisation, m0 the vacuum permeability, Kk the perpendicular anisotropy constant, Nz and Np the normal and in-plane demagnetising factors, and uu the normal component of the unit magnetisation m. The plane is easy: M_eff = (Nz−Np)·Mm − 2·Kk/(m0·Mm) is positive. With gyromagnetic ratio γ, set Ω = γ·m0·M_eff.

Further, a is the Gilbert damping, sg = √(k_B·T/(m0·Mm·M_eff·V)) the thermal tilt, and y = t/t_c the time in units of t_c = 1/(Ω·sg). The out-of-plane relaxation time is τ = (1+a²)/(a·Ω), so x = t/τ equals a·y/(sg·(1+a²)). To first order in the tilt, the Gilbert equation with thermal white noise gives ⟨m_x(0)·m_x(t)⟩ = ½·exp(−Φ) with Φ = sg²·[x + (x−1+exp(−x))/a²], which is taken as given.
-/

open Real

namespace EasyPlaneStochasticMagnetAnisotropyEnergy

/-- For positive values of all the quantities, the demagnetising energy density plus the perpendicular anisotropy energy density −Kk·uu², less the constant ½·m0·Mm²·Np, equals ½·m0·Mm·M_eff·uu². -/
theorem energy_density_in_terms_of_effective_magnetisation (m0 Mm Kk Nz Np uu : ℝ) (hm0 : 0 < m0) (hMm : 0 < Mm) (hKk : 0 < Kk) (hNz : 0 < Nz)
    (hNp : 0 < Np) (huu : 0 < uu) :
    m0 * Mm ^ 2 * (Np * (1 - uu ^ 2) + Nz * uu ^ 2) / 2 - Kk * uu ^ 2 - m0 * Mm ^ 2 * Np / 2 = m0 * Mm * ((Nz - Np) * Mm - 2 * Kk / (m0 * Mm)) * uu ^ 2 / 2 := by
  field_simp
  ring

/-- For positive y, a and sg, and with x = a·y/(sg·(1+a²)), the exponent Φ of the in-plane correlation equals y²·g(x)/(2·(1+a²)²) + a·sg·y/(1+a²), where g(x) = 2·(x−1+exp(−x))/x². -/
theorem correlation_exponent_in_scaled_time (y a sg : ℝ) (hy : 0 < y) (ha : 0 < a) (hsg : 0 < sg) :
    sg ^ 2 * (a * y / (sg * (1 + a ^ 2)) + (a * y / (sg * (1 + a ^ 2)) - 1 + exp (-(a * y / (sg * (1 + a ^ 2))))) / a ^ 2) = y ^ 2 / (2 * (1 + a ^ 2) ^ 2) * (2 * (a * y / (sg * (1 + a ^ 2)) - 1 + exp (-(a * y / (sg * (1 + a ^ 2))))) / (a * y / (sg * (1 + a ^ 2))) ^ 2) + a * sg * y / (1 + a ^ 2) := by
  field_simp
  ring

end EasyPlaneStochasticMagnetAnisotropyEnergy
